import Mathlib

/-!
# Field gradient below a split micromagnet

Two bars, infinitely long along y, carry uniform magnetisation M along +x. They fill x < −a and x > a between the heights d and d + w above a quantum dot at the origin, and their outer faces lie at infinity. Everything outside the bars has permeability μ₀. So a is half the gap between the bars, d the height of their lower faces above the dot and w their thickness. The variable x is the horizontal position at the height of the dot. The vertical field B_z, divided by μ₀M, is taken in the logarithmic form that follows from the magnetic surface charges on the two inner faces. The symbol g is the gradient ∂B_z/∂x at the dot, divided by μ₀M.
-/

open Real

namespace FieldGradientBelowASplitMicromagnet

/-- The derivative with respect to x of the vertical field divided by μ₀M, taken at the dot, is g = (a/π)·[1/(a² + d²) − 1/(a² + (d + w)²)]. -/
theorem deriv_vertical_field_at_dot (a d w g : ℝ) (ha : 0 < a) (hd : 0 < d) (hw : 0 < w) (hne : (0 - a) ^ 2 + d ^ 2 ≠ 0)
    (hne1 : (0 + a) ^ 2 + d ^ 2 ≠ 0)
    (eg : g = a / π * (1 / (a ^ 2 + d ^ 2) - 1 / (a ^ 2 + (d + w) ^ 2))) :
    deriv (fun x ↦ (log (((x - a) ^ 2 + (d + w) ^ 2) / ((x - a) ^ 2 + d ^ 2)) - log (((x + a) ^ 2 + (d + w) ^ 2) / ((x + a) ^ 2 + d ^ 2))) / (4 * π)) 0 = g := by
  subst eg
  have hder : HasDerivAt (fun x ↦ (log (((x - a) ^ 2 + (d + w) ^ 2) / ((x - a) ^ 2 + d ^ 2)) - log (((x + a) ^ 2 + (d + w) ^ 2) / ((x + a) ^ 2 + d ^ 2))) / (4 * π)) _ 0 :=
    (((((((hasDerivAt_id' _).sub_const a).fun_pow 2).add_const ((d + w) ^ 2)).fun_div ((((hasDerivAt_id' _).sub_const a).fun_pow 2).add_const (d ^ 2)) (by positivity)).log (by positivity)).fun_sub ((((((hasDerivAt_id' _).add_const a).fun_pow 2).add_const ((d + w) ^ 2)).fun_div ((((hasDerivAt_id' _).add_const a).fun_pow 2).add_const (d ^ 2)) (by positivity)).log (by positivity))).div_const (4 * π)
  rw [hder.deriv]
  field_simp
  ring

/-- When the half-gap equals the height d, the thick-bar expression a/(π(a² + d²)) for the gradient divided by μ₀M takes the value 1/(2πd). -/
theorem thick_bar_gradient_at_half_gap_eq_height (d : ℝ) (hd : 0 < d) :
    d / (π * (d ^ 2 + d ^ 2)) = 1 / (2 * π * d) := by
  field_simp
  ring

end FieldGradientBelowASplitMicromagnet
